import Mathlib

/-!
# Defect columns and depth profile in the breakdown of an oxide film

An Al₂O₃ film is modelled as vertical columns of four cubic cells, one in each layer. A cell is either sound or defective, and the film breaks down as soon as all four cells of any one column are defective. Cells are independent of each other, and defects are permanent. A cell in layer i is defective with probability P·uᵢ, where P is the occupancy averaged over depth and u1, u2, u3, u4 are the depth factors of the four layers, which are positive, have mean one and stay fixed while P rises. To compare depth profiles of equal total defect density, part of one layer's factor is moved to another layer: x is the depth factor of the layer that gives, y that of the layer that receives, both before the move, and s is the amount moved.
-/

open Real

namespace DefectColumnsAndDepthProfileIn

/-- The probability that all four cells of a column are defective, P·u1·P·u2·P·u3·P·u4, has the derivative 4P³·u1·u2·u3·u4 with respect to the mean occupancy P. -/
theorem deriv_column_failure_probability (P u1 u2 u3 u4 : ℝ) (hP : 0 < P) (hu1 : 0 < u1) (hu2 : 0 < u2) (hu3 : 0 < u3)
    (hu4 : 0 < u4) :
    deriv (fun P ↦ P * u1 * (P * u2) * (P * u3) * (P * u4)) P = 4 * P ^ 3 * u1 * u2 * u3 * u4 := by
  have hder : HasDerivAt (fun P ↦ P * u1 * (P * u2) * (P * u3) * (P * u4)) _ P :=
    ((((hasDerivAt_id' _).mul_const u1).fun_mul ((hasDerivAt_id' _).mul_const u2)).fun_mul ((hasDerivAt_id' _).mul_const u3)).fun_mul ((hasDerivAt_id' _).mul_const u4)
  rw [hder.deriv]
  ring

/-- Moving an amount s from the depth factor x of one layer to the depth factor y of another changes the product of the two factors by s(x − y − s). -/
theorem depth_factor_product_change_on_transfer (x y s : ℝ) (hx : 0 < x) (hy : 0 < y) (hs : 0 < s) :
    (x - s) * (y + s) - x * y = s * (x - y - s) := by
  ring

end DefectColumnsAndDepthProfileIn
